import Mathlib

/-!
# Voltage and charge at the breakdown of a two-layer dielectric stack

Two planar dielectric layers in series carry a rising voltage. Layer 1 has thickness t1, relative permittivity k1 and breakdown field B1; layer 2 has thickness t2, relative permittivity k2 and breakdown field B2. Both are linear dielectrics with uniform fields, and while both are intact there is no free charge in them or at their interface. Layer 1 then reaches its breakdown field at the total voltage B1 (t1 + t2 k1/k2). For the charge balance, layer 1 fails first and becomes a complete short, while the source holds this voltage and layer 2 is still free of space charge. The vacuum permittivity ε₀ is divided out of the charges per area.
-/

open Real

namespace VoltageAndChargeAtTheBreakdown

/-- The sum of the breakdown voltages of the two single layers, minus the voltage at which layer 1 reaches its breakdown field in the intact stack, equals t2 (B2 − B1 k1/k2). -/
theorem sum_of_layer_breakdown_voltages_sub_layer_one_failure_voltage (t1 t2 k1 k2 B1 B2 : ℝ) (ht1 : 0 < t1) (ht2 : 0 < t2) (hk1 : 0 < k1) (hk2 : 0 < k2)
    (hB1 : 0 < B1) (hB2 : 0 < B2) :
    B1 * t1 + B2 * t2 - B1 * (t1 + t2 * k1 / k2) = t2 * (B2 - B1 * k1 / k2) := by
  ring

/-- The magnitude of the charge per area on the electrode next to layer 2, divided by ε₀, is larger by k2 B1 t1/t2 after the short of layer 1 at held voltage than just before it. -/
theorem electrode_charge_increase_on_short_of_layer_one (t1 t2 k1 k2 B1 : ℝ) (ht1 : 0 < t1) (ht2 : 0 < t2) (hk1 : 0 < k1) (hk2 : 0 < k2)
    (hB1 : 0 < B1) :
    k2 * B1 * (t1 / t2 + k1 / k2) - k1 * B1 = k2 * B1 * t1 / t2 := by
  field_simp
  ring

end VoltageAndChargeAtTheBreakdown
